import Mathlib

/-!
# Spin-1/2 nuclei after a sudden field reversal: entropy, thermal contact and relaxation

N independent spin-1/2 nuclei (¹⁹F in LiF) with Zeeman splitting ħω₀ start in equilibrium with a lattice at temperature T. The polarisation p is the lower level's probability minus the upper level's, and sfun is the entropy S/Nk. With x = ħω₀/2kT, the equilibrium polarisation is tanh x. A sudden field reversal turns it into −tanh x, a state of negative spin temperature.

The reversed spins either exchange heat with an identical spin system at temperature T′ > 0, with y = ħω₀/2kT′, or relax to the lattice. In the first case, energy conservation fixes the sum of the polarisations, which end equal. To leading order they start at −x and y, and each S/Nk equals ln 2 − p²/2. In the second case, u = t/T₁ is the time since reversal divided by the spin-lattice relaxation time, and psol is the polarisation at u.
-/

open Real

namespace SpinNucleiAfterASuddenField

/-- The spin entropy S/Nk = ln 2 − [(1 + p) ln(1 + p) + (1 − p) ln(1 − p)]/2 has the same value at polarisation −p as at p. -/
theorem entropy_unchanged_by_polarisation_reversal (p sfun : ℝ) (hp : 0 < p)
    (esfun : sfun = log 2 - ((1 + p) * log (1 + p) + (1 - p) * log (1 - p)) / 2) :
    log 2 - ((1 + (-p)) * log (1 + (-p)) + (1 - (-p)) * log (1 - (-p))) / 2 = sfun := by
  subst esfun
  ring

/-- For two spin systems whose polarisations go from −x and y to the common value (y − x)/2, the sum of the leading-order entropy deficits p²/2 falls by (x + y)²/4, in units of Nk. -/
theorem leading_order_entropy_gain_of_two_spin_systems (x y : ℝ) (hx : 0 < x) (hy : 0 < y) :
    (x ^ 2 + y ^ 2) / 2 - ((y - x) / 2) ^ 2 = (x + y) ^ 2 / 4 := by
  ring

/-- The polarisation psol = (tanh x)(1 − 2 exp(−u)) satisfies the relaxation equation d(psol)/du = tanh x − psol. -/
theorem relaxing_polarisation_satisfies_rate_equation (x u psol : ℝ) (hx : 0 < x) (hu : 0 < u) (epsol : psol = tanh x * (1 - 2 * exp (-u))) :
    deriv (fun u ↦ tanh x * (1 - 2 * exp (-u))) u = tanh x - psol := by
  subst epsol
  have hder : HasDerivAt (fun u ↦ tanh x * (1 - 2 * exp (-u))) _ u :=
    (((hasDerivAt_id' _).fun_neg.exp.const_mul 2).const_sub 1).const_mul (tanh x)
  rw [hder.deriv]
  ring

end SpinNucleiAfterASuddenField
